import Mathlib

/-!
# Light scattered by the rough sidewalls of a silicon strip: dipole radiation and the angular integral

A silicon strip guides light of angular frequency w and propagation constant β through a uniform cladding of refractive index nn and wavenumber k. To first order in their displacement, its rough walls, exponentially correlated with correlation length L, radiate as oscillating dipoles. A dipole of amplitude p is taken to have, at distance Rr perpendicular to its axis, the far-field amplitude E = w²p/(4π·e0·cc²·Rr) and intensity ½·nn·e0·cc·E². Here e0 is the vacuum permittivity and cc the vacuum speed of light.

The radiation loss is proportional to J = ∫(1 + μ²)/(1 + t²) dμ over −1 ≤ μ ≤ 1, where μ is the cosine of the scattering angle from the propagation direction, aa = βL, bb = kL, and t = aa − bb·μ is the longitudinal wavenumber mismatch times L.
-/

open Real

namespace LightScatteredByTheRoughSidewalls

/-- Perpendicular to the dipole axis, the far-field intensity times Rr², which is the power per solid angle, equals nn·w⁴p²/(32π²·e0·cc³). -/
theorem dipole_power_per_solid_angle_perpendicular_to_axis (w p nn Rr e0 cc : ℝ) (hw : 0 < w) (hp : 0 < p) (hnn : 0 < nn) (hRr : 0 < Rr)
    (he0 : 0 < e0) (hcc : 0 < cc) :
    1 / 2 * nn * e0 * cc * (w ^ 2 * p / (4 * π * e0 * cc ^ 2 * Rr)) ^ 2 * Rr ^ 2 = nn * w ^ 4 * p ^ 2 / (32 * π ^ 2 * e0 * cc ^ 3) := by
  field_simp
  ring

/-- For positive t, aa and bb, the derivative of (aa² + bb² − 1)·arctan t − aa·ln(1 + t²) + t with respect to t is (bb² + (aa − t)²)/(1 + t²). This is bb² times the integrand of J, written with μ = (aa − t)/bb. -/
theorem antiderivative_of_angular_loss_integrand (t aa bb : ℝ) (ht : 0 < t) (haa : 0 < aa) (hbb : 0 < bb) :
    deriv (fun t ↦ (aa ^ 2 + bb ^ 2 - 1) * arctan t - aa * log (1 + t ^ 2) + t) t = (bb ^ 2 + (aa - t) ^ 2) / (1 + t ^ 2) := by
  have hder : HasDerivAt (fun t ↦ (aa ^ 2 + bb ^ 2 - 1) * arctan t - aa * log (1 + t ^ 2) + t) _ t :=
    (((hasDerivAt_id' _).arctan.const_mul (aa ^ 2 + bb ^ 2 - 1)).fun_sub (((((hasDerivAt_id' _).fun_pow 2).const_add 1).log (by positivity)).const_mul aa)).fun_add (hasDerivAt_id' _)
  rw [hder.deriv]
  field_simp
  ring

end LightScatteredByTheRoughSidewalls
